import Mathlib

/-!
# Threshold and binding-energy ratio of an H⁻ dipole resonance series from three positions

Below the n = 2 threshold of H⁻, the degenerate 2s and 2p states give the outer electron an attractive long-range potential −(a²+1/4)/(2r²), in atomic units. The premise is that, with an energy-independent interior phase, the resonances form a Gailitis–Damburg series: binding energies and widths shrink by the factor R = exp(2π/a) at each step.

Eth is the threshold energy, B the binding energy of the first of three consecutive resonances, and q the ratio R. The measured positions are e0, e1, e2, and Qx = (e1−e0)/(e2−e1) is the value of R inferred from them. The variable v is ln R. Finally, t = W/(2B), where W is the first resonance's full width; the imaginary part of the interior phase is (a/2) arctan t. The derivatives are coefficients for first-order error propagation.
-/

open Real

namespace ThresholdAndBindingEnergyRatioOf

/-- For three resonances at Eth − B, Eth − B/q and Eth − B/q², the first spacing divided by the second equals the binding-energy ratio q. -/
theorem spacing_ratio_eq_binding_energy_ratio (B Eth q : ℝ) (hB : 0 < B) (hq : 0 < q) (hne : Eth - B / q ^ 2 - (Eth - B / q) ≠ 0) :
    (Eth - B / q - (Eth - B)) / (Eth - B / q ^ 2 - (Eth - B / q)) = q := by
  grind

/-- The third position Eth − B/q², plus the second spacing divided by q − 1, equals the threshold Eth. -/
theorem threshold_from_third_position_and_second_spacing (B Eth q : ℝ) (hB : 0 < B) (hq : 0 < q) (hne : q - 1 ≠ 0) :
    Eth - B / q ^ 2 + (B / q - B / q ^ 2) / (q - 1) = Eth := by
  field_simp
  ring

/-- The derivative of the logarithm of the spacing ratio with respect to the first position e0 is −1/(e1 − e0). -/
theorem deriv_log_spacing_ratio_wrt_first_position (e0 e1 e2 : ℝ) (he0 : 0 < e0) (he1 : 0 < e1) (he2 : 0 < e2) (hne : e2 - e1 ≠ 0)
    (hne1 : e1 - e0 ≠ 0) :
    deriv (fun e0 ↦ log ((e1 - e0) / (e2 - e1))) e0 = (-1) / (e1 - e0) := by
  have hder : HasDerivAt (fun e0 ↦ log ((e1 - e0) / (e2 - e1))) _ e0 :=
    (((hasDerivAt_id' _).const_sub e1).div_const (e2 - e1)).log (by positivity)
  rw [hder.deriv]
  field_simp

/-- The derivative of the logarithm of the spacing ratio with respect to the second position e1 is (1 + Qx)/(e1 − e0). -/
theorem deriv_log_spacing_ratio_wrt_second_position (e0 e1 e2 Qx : ℝ) (he0 : 0 < e0) (he1 : 0 < e1) (he2 : 0 < e2) (hne : e2 - e1 ≠ 0)
    (hne1 : e1 - e0 ≠ 0) (eQx : Qx = (e1 - e0) / (e2 - e1)) :
    deriv (fun e1 ↦ log ((e1 - e0) / (e2 - e1))) e1 = (1 + Qx) / (e1 - e0) := by
  subst eQx
  have hder : HasDerivAt (fun e1 ↦ log ((e1 - e0) / (e2 - e1))) _ e1 :=
    (((hasDerivAt_id' _).sub_const e0).fun_div ((hasDerivAt_id' _).const_sub e2) hne).log (by positivity)
  rw [hder.deriv]
  field_simp
  ring

/-- The derivative of the logarithm of the spacing ratio with respect to the third position e2 is −Qx/(e1 − e0). -/
theorem deriv_log_spacing_ratio_wrt_third_position (e0 e1 e2 Qx : ℝ) (he0 : 0 < e0) (he1 : 0 < e1) (he2 : 0 < e2) (hne : e2 - e1 ≠ 0)
    (hne1 : e1 - e0 ≠ 0) (eQx : Qx = (e1 - e0) / (e2 - e1)) :
    deriv (fun e2 ↦ log ((e1 - e0) / (e2 - e1))) e2 = (-Qx) / (e1 - e0) := by
  subst eQx
  have hder : HasDerivAt (fun e2 ↦ log ((e1 - e0) / (e2 - e1))) _ e2 :=
    ((hasDerivAt_const _ (e1 - e0)).fun_div ((hasDerivAt_id' _).sub_const e1) hne).log (by positivity)
  rw [hder.deriv]
  field_simp
  ring

/-- The threshold inferred from the three positions has derivative 1/(Qx − 1)² with respect to the first position e0. -/
theorem deriv_inferred_threshold_wrt_first_position (e0 e1 e2 Qx : ℝ) (he0 : 0 < e0) (he1 : 0 < e1) (he2 : 0 < e2) (hne : e2 - e1 ≠ 0)
    (hne1 : (e1 - e0) / (e2 - e1) - 1 ≠ 0) (hne2 : (Qx - 1) ^ 2 ≠ 0)
    (eQx : Qx = (e1 - e0) / (e2 - e1)) :
    deriv (fun e0 ↦ e2 + (e2 - e1) / ((e1 - e0) / (e2 - e1) - 1)) e0 = 1 / (Qx - 1) ^ 2 := by
  subst eQx
  have hder : HasDerivAt (fun e0 ↦ e2 + (e2 - e1) / ((e1 - e0) / (e2 - e1) - 1)) _ e0 :=
    ((hasDerivAt_const _ (e2 - e1)).fun_div ((((hasDerivAt_id' _).const_sub e1).div_const (e2 - e1)).sub_const 1) hne1).const_add e2
  rw [hder.deriv]
  field_simp
  ring

/-- The threshold inferred from the three positions has derivative −2Qx/(Qx − 1)² with respect to the second position e1. -/
theorem deriv_inferred_threshold_wrt_second_position (e0 e1 e2 Qx : ℝ) (he0 : 0 < e0) (he1 : 0 < e1) (he2 : 0 < e2) (hne : e2 - e1 ≠ 0)
    (hne1 : (e1 - e0) / (e2 - e1) - 1 ≠ 0) (hne2 : (Qx - 1) ^ 2 ≠ 0)
    (eQx : Qx = (e1 - e0) / (e2 - e1)) :
    deriv (fun e1 ↦ e2 + (e2 - e1) / ((e1 - e0) / (e2 - e1) - 1)) e1 = (-2) * Qx / (Qx - 1) ^ 2 := by
  subst eQx
  have hder : HasDerivAt (fun e1 ↦ e2 + (e2 - e1) / ((e1 - e0) / (e2 - e1) - 1)) _ e1 :=
    (((hasDerivAt_id' _).const_sub e2).fun_div ((((hasDerivAt_id' _).sub_const e0).fun_div ((hasDerivAt_id' _).const_sub e2) hne).sub_const 1) hne1).const_add e2
  rw [hder.deriv]
  field_simp
  ring

/-- The threshold inferred from the three positions has derivative Qx²/(Qx − 1)² with respect to the third position e2. -/
theorem deriv_inferred_threshold_wrt_third_position (e0 e1 e2 Qx : ℝ) (he0 : 0 < e0) (he1 : 0 < e1) (he2 : 0 < e2) (hne : e2 - e1 ≠ 0)
    (hne1 : (e1 - e0) / (e2 - e1) - 1 ≠ 0) (hne2 : (Qx - 1) ^ 2 ≠ 0)
    (eQx : Qx = (e1 - e0) / (e2 - e1)) :
    deriv (fun e2 ↦ e2 + (e2 - e1) / ((e1 - e0) / (e2 - e1) - 1)) e2 = Qx ^ 2 / (Qx - 1) ^ 2 := by
  subst eQx
  have hder : HasDerivAt (fun e2 ↦ e2 + (e2 - e1) / ((e1 - e0) / (e2 - e1) - 1)) _ e2 :=
    (hasDerivAt_id' _).fun_add (((hasDerivAt_id' _).sub_const e1).fun_div (((hasDerivAt_const _ (e1 - e0)).fun_div ((hasDerivAt_id' _).sub_const e1) hne).sub_const 1) hne1)
  rw [hder.deriv]
  grind

/-- For v = ln R > 0, the potential's strength parameter a = 2π/v has derivative −a²/(2π) with respect to v. -/
theorem deriv_strength_parameter_wrt_log_ratio (v : ℝ) (hv : 0 < v) :
    deriv (fun v ↦ 2 * π / v) v = (-(2 * π / v) ^ 2) / (2 * π) := by
  have hder : HasDerivAt (fun v ↦ 2 * π / v) _ v :=
    (hasDerivAt_const _ (2 * π)).fun_div (hasDerivAt_id' _) (by positivity)
  rw [hder.deriv]
  field_simp
  ring

/-- For a positive ratio t of half-width to binding energy, t times the derivative of ln(arctan t) with respect to t equals t/((1 + t²) arctan t). -/
theorem logarithmic_sensitivity_of_arctan_width_ratio (t : ℝ) (ht : 0 < t) :
    t * deriv (fun t ↦ log (arctan t)) t = t / ((1 + t ^ 2) * arctan t) := by
  have hder : HasDerivAt (fun t ↦ log (arctan t)) _ t :=
    (hasDerivAt_id' _).arctan.log (by positivity)
  rw [hder.deriv]
  field_simp

end ThresholdAndBindingEnergyRatioOf
